import Mathlib

/-!
# Jaccarino-Peter compensation in a dirty superconductor

In a dirty singlet superconductor, carriers couple antiferromagnetically to paramagnetic moments, whose exchange field opposes the applied flux density Bf. The linearised Usadel equation gives the singlet amplitude per unit pair potential as K = 1/[x + hz²/(x + b)]. Here x is the Matsubara energy plus the orbital and a constant pair-breaking energy, ±hz are the carrier spin levels including exchange, and b = 2ħ/(3τ_so) is the triplet damping, with τ_so the spin-orbit scattering time. For 2hz < b, the energies p and q satisfy p + q = b and pq = hz².

For large b and saturated moments with exchange field BJs, the field-dependent pair-breaking energy is oo1·Bf + kk·(Bf − BJs)². The orbital coefficient is oo1 = eD, with e the elementary charge and D the effective diffusion constant for the field direction. The spin coefficient is kk = 3τ_so·μ_B²/(2ħ), with μ_B the Bohr magneton.
-/

open Real

namespace JaccarinoPeterCompensationInADirty

/-- For positive x, b and hz, the denominator x + hz²/(x + b) of the singlet kernel K has the derivative 1 − hz²/(x + b)² with respect to x. -/
theorem singlet_kernel_denominator_derivative (x b hz : ℝ) (hx : 0 < x) (hb : 0 < b) (hhz : 0 < hz) :
    deriv (fun x ↦ x + hz ^ 2 / (x + b)) x = 1 - hz ^ 2 / (x + b) ^ 2 := by
  have hder : HasDerivAt (fun x ↦ x + hz ^ 2 / (x + b)) _ x :=
    (hasDerivAt_id' _).fun_add ((hasDerivAt_const _ (hz ^ 2)).fun_div ((hasDerivAt_id' _).add_const b) (by positivity))
  rw [hder.deriv]
  ring

/-- For positive x, p and q, the singlet kernel K, written with b = p + q and hz² = pq and multiplied by q − p, equals q/(x + p) − p/(x + q). -/
theorem singlet_kernel_partial_fractions (x p q : ℝ) (hx : 0 < x) (hp : 0 < p) (hq : 0 < q) :
    (q - p) / (x + p * q / (x + p + q)) = q / (x + p) - p / (x + q) := by
  field_simp
  ring

/-- For positive Bf, BJs, oo1 and kk, the sum of the orbital and spin pair-breaking energies equals the field-independent term oo1·(BJs − oo1/(4·kk)) plus kk times the squared distance of Bf from the field BJs − oo1/(2·kk). -/
theorem pair_breaking_energy_completed_square (Bf kk oo1 BJs : ℝ) (hBf : 0 < Bf) (hkk : 0 < kk) (hoo1 : 0 < oo1) (hBJs : 0 < BJs) :
    oo1 * Bf + kk * (Bf - BJs) ^ 2 = oo1 * (BJs - oo1 / (4 * kk)) + kk * (Bf - BJs + oo1 / (2 * kk)) ^ 2 := by
  field_simp
  ring

end JaccarinoPeterCompensationInADirty
